import Mathlib

/-!
# Deflection Sharing and Internal Energy in Grazing Reflection of O₂

An O₂ molecule is reflected from a metal plate at grazing incidence. In the first theorem it is deflected by three plate atoms in succession, through the angles a1, a2 and a3 (in radians). The deflections lie in one plane and have the same sense, so the total deflection is a1 + a2 + a3. For small angles, the fraction of the energy lost in elastic collisions is, to leading order, proportional to the sum of the squared deflections.

The second theorem concerns a single sudden collision, in which a plate atom acts on only one of the two oxygen atoms and the bond transmits no momentum during the impact. Here g is the magnitude of the impulse and w the mass of one oxygen atom, so the molecule has mass 2w. It initially neither rotates nor vibrates, and energies are taken in the frame where it is at rest before the impact.
-/

open Real

namespace DeflectionSharingAndInternalEnergyIn

/-- The sum of the squares of three deflections equals one third of the square of the total deflection plus the sum of the squared deviations from the mean deflection. -/
theorem sum_sq_deflections_eq_equal_sharing_add_deviations (a1 a2 a3 : ℝ) (ha1 : 0 < a1) (ha2 : 0 < a2) (ha3 : 0 < a3) :
    a1 ^ 2 + a2 ^ 2 + a3 ^ 2 = (a1 + a2 + a3) ^ 2 / 3 + (a1 - (a1 + a2 + a3) / 3) ^ 2 + (a2 - (a1 + a2 + a3) / 3) ^ 2 + (a3 - (a1 + a2 + a3) / 3) ^ 2 := by
  ring

/-- The kinetic energy of the struck atom just after the impulse, minus the translational energy of the whole molecule, equals the energy of relative motion of the two atoms, with reduced mass w/2 and relative speed g/w. -/
theorem struck_atom_energy_sub_translational_eq_relative_energy (g w : ℝ) (hg : 0 < g) (hw : 0 < w) :
    g ^ 2 / (2 * w) - g ^ 2 / (2 * (2 * w)) = w / 2 * (g / w) ^ 2 / 2 := by
  field_simp
  ring

end DeflectionSharingAndInternalEnergyIn
